import Mathlib

/-!
# Stretching and bending energy of a thin layer propped up by a particle

A thin layer bonded to a rigid flat wafer is propped up at one point by a rigid particle of height H, leaving a circular void of radius a. The layer is isotropic and initially unstressed, with thickness t, Young's modulus Y and Poisson ratio 1/3. Slopes are small, and the pressure is equal on both sides.

With bending neglected, the stretching energy is Us = πYtH⁴/(12a²), and vertical balance gives the force between particle and layer as P = πYtH³/(3a²). With bending alone, the layer is a plate clamped at the void's edge and held at height H at its centre. Its bending stiffness is D = Yt³/(12(1 − (1/3)²)), and its bending energy is Ub = 8πDH²/a². The theorems take these expressions as given, with a, Y, t and H positive.
-/

open Real

namespace StretchingAndBendingEnergyOfA

/-- At fixed void radius a, the derivative of the stretching energy πYtH⁴/(12a²) with respect to the height H equals the force P = πYtH³/(3a²). -/
theorem stretching_energy_height_derivative_eq_force (a Y t H P : ℝ) (ha : 0 < a) (hY : 0 < Y) (ht : 0 < t) (hH : 0 < H)
    (eP : P = π * Y * t * H ^ 3 / (3 * a ^ 2)) :
    deriv (fun H ↦ π * Y * t * H ^ 4 / (12 * a ^ 2)) H = P := by
  subst eP
  have hder : HasDerivAt (fun H ↦ π * Y * t * H ^ 4 / (12 * a ^ 2)) _ H :=
    (((hasDerivAt_id' _).fun_pow 4).const_mul (π * Y * t)).div_const (12 * a ^ 2)
  rw [hder.deriv]
  ring

/-- At fixed height H, the stretching energy released per unit of added void area, that is, minus its derivative with respect to a divided by 2πa, equals YtH⁴/(12a⁴). -/
theorem stretching_energy_released_per_unit_void_area (a Y t H : ℝ) (ha : 0 < a) (hY : 0 < Y) (ht : 0 < t) (hH : 0 < H) :
    (-deriv (fun a ↦ π * Y * t * H ^ 4 / (12 * a ^ 2)) a) / (2 * π * a) = Y * t * H ^ 4 / (12 * a ^ 4) := by
  have hder : HasDerivAt (fun a ↦ π * Y * t * H ^ 4 / (12 * a ^ 2)) _ a :=
    (hasDerivAt_const _ (π * Y * t * H ^ 4)).fun_div (((hasDerivAt_id' _).fun_pow 2).const_mul 12) (by positivity)
  rw [hder.deriv]
  field_simp
  ring

/-- For Poisson ratio 1/3, the bending stiffness is D = 3Yt³/32. -/
theorem bending_stiffness_at_poisson_ratio_one_third (Y t D : ℝ) (hY : 0 < Y) (ht : 0 < t) (hne : 12 * (1 - (1 / 3) ^ 2) ≠ 0)
    (eD : D = Y * t ^ 3 / (12 * (1 - (1 / 3) ^ 2))) :
    D = 3 * Y * t ^ 3 / 32 := by
  subst eD
  ring

/-- For Poisson ratio 1/3, the clamped plate's bending energy Ub = 8πDH²/a² equals 3πYt³H²/(4a²). -/
theorem bending_energy_at_poisson_ratio_one_third (a Y t H D Ub : ℝ) (ha : 0 < a) (hY : 0 < Y) (ht : 0 < t) (hH : 0 < H)
    (hne : 12 * (1 - (1 / 3) ^ 2) ≠ 0) (eD : D = Y * t ^ 3 / (12 * (1 - (1 / 3) ^ 2)))
    (eUb : Ub = 8 * π * D * H ^ 2 / a ^ 2) :
    Ub = 3 * π * Y * t ^ 3 * H ^ 2 / (4 * a ^ 2) := by
  subst eUb eD
  ring

/-- For Poisson ratio 1/3 and the same void radius and height, the ratio of the energy Ub for bending alone to the energy Us for stretching alone is 9t²/H². -/
theorem bending_to_stretching_energy_ratio (a Y t H D Ub Us : ℝ) (ha : 0 < a) (hY : 0 < Y) (ht : 0 < t) (hH : 0 < H)
    (hne : 12 * (1 - (1 / 3) ^ 2) ≠ 0) (eD : D = Y * t ^ 3 / (12 * (1 - (1 / 3) ^ 2)))
    (eUb : Ub = 8 * π * D * H ^ 2 / a ^ 2) (eUs : Us = π * Y * t * H ^ 4 / (12 * a ^ 2)) :
    Ub / Us = 9 * t ^ 2 / H ^ 2 := by
  subst eUs eUb eD
  field_simp
  ring

end StretchingAndBendingEnergyOfA
